import Mathlib

/-!
# One-loop running coupling and a momentum substitution for the fermion self-energy in QED

The setting is QED with Ns Dirac fermions of unit charge (ħ = c = 1), in which a fermion's running mass is related to its pole mass. The one-loop equation for the coupling in four dimensions, μ dα/dμ = (2Ns/3π)α², is a premise. In the first theorem, a = α(μ₀) is the coupling at a reference scale μ₀ and t = ln(μ²/μ₀²), so that μ d/dμ = 2 d/dt.

The second theorem concerns the radial integrals for the self-energy of a fermion at rest in the Coulomb gauge. There m is the fermion mass, k the magnitude of the loop momentum and E = √(k² + m²). The dimensionless variable y, between 0 and 1 in the integrals, is introduced by k = m(1 − y)/(2√y), which gives E = m(1 + y)/(2√y).
-/

open Real

namespace OneLoopRunningCouplingAndA

/-- For positive Ns, a and t with 1 − Ns·a·t/(3π) ≠ 0, the running coupling α(t) = a/(1 − Ns·a·t/(3π)) satisfies the one-loop equation 2 dα/dt = (2Ns/3π)α². -/
theorem running_coupling_solves_one_loop_equation (Ns a t : ℝ) (hNs : 0 < Ns) (ha : 0 < a) (ht : 0 < t)
    (hne : 1 - Ns * a * t / (3 * π) ≠ 0) :
    2 * deriv (fun t ↦ a / (1 - Ns * a * t / (3 * π))) t = 2 * Ns / (3 * π) * (a / (1 - Ns * a * t / (3 * π))) ^ 2 := by
  have hder : HasDerivAt (fun t ↦ a / (1 - Ns * a * t / (3 * π))) _ t :=
    (hasDerivAt_const _ a).fun_div ((((hasDerivAt_id' _).const_mul (Ns * a)).div_const (3 * π)).const_sub 1) hne
  rw [hder.deriv]
  field_simp
  ring

/-- For m > 0 and y > 0, the momentum k = m(1 − y)/(2√y) and the energy E = m(1 + y)/(2√y) satisfy (dk/dy)/E = −1/(2y). -/
theorem momentum_derivative_over_energy_eq_neg_inv_two_y (m y : ℝ) (hm : 0 < m) (hy : 0 < y) :
    deriv (fun y ↦ m * (1 - y) / (2 * √y)) y / (m * (1 + y) / (2 * √y)) = (-1) / (2 * y) := by
  have hder : HasDerivAt (fun y ↦ m * (1 - y) / (2 * √y)) _ y :=
    (((hasDerivAt_id' _).const_sub 1).const_mul m).fun_div (((hasDerivAt_id' _).sqrt (by positivity)).const_mul 2) (by positivity)
  rw [hder.deriv]
  field_simp
  rw [Real.sq_sqrt (by positivity)]
  ring

end OneLoopRunningCouplingAndA
